import Mathlib

/-!
# Spin-wave dispersion of a two-dimensional electron gas with spin-orbit coupling: algebra of the mode condition

A two-dimensional electron gas (parabolic band, mass m, zero temperature) is polarised by an in-plane field with bare Zeeman energy Z. Rashba-Dresselhaus coupling, taken to involve only the spin component along the field, replaces the wave vector q by q+q₀. In the adiabatic local spin-density approximation, the Kohn-Sham spin-flip response contains the roots R↓ = √((ħω−Δ−E)²−4E↓E) and R↑ = √((ħω−Δ+E)²−4E↑E), with Fermi energies E↓ = Δ(1/ζ+1)/2 and E↑ = Δ(1/ζ−1)/2. The spin-wave condition requires R↑ = ħω/η+ηE.

Symbols: wS is the mode energy ħω; ES is E = ħ²|q+q₀|²/(2m); DS is the Kohn-Sham spin splitting Δ; zS is the spin polarisation ζ; etS is η = Z/(Δ−Z), so Z = ηΔ/(1+η); CS is C = (1−η²)E²−2ΔE/ζ; dS is δ = ħω−Z. The theorems assume all variables except CS positive.
-/

open Real

namespace SpinWaveDispersionOfATwo

/-- The radicands of the two roots in the Kohn-Sham spin-flip response differ by R↓² − R↑² = −4Eħω. -/
theorem spin_flip_radicand_difference (wS ES DS zS : ℝ) (hwS : 0 < wS) (hES : 0 < ES) (hDS : 0 < DS) (hzS : 0 < zS) :
    (wS - DS - ES) ^ 2 - 2 * DS * (1 / zS + 1) * ES - ((wS - DS + ES) ^ 2 - 2 * DS * (1 / zS - 1) * ES) = (-4) * ES * wS := by
  ring

/-- The square of ħω/η + ηE minus the radicand of R↑ equals (ħω/η)² − (Δ − ħω)² − C. -/
theorem squared_mode_condition_residual (wS ES DS etS zS CS : ℝ) (hwS : 0 < wS) (hES : 0 < ES) (hDS : 0 < DS) (hetS : 0 < etS)
    (hzS : 0 < zS) (eCS : CS = (1 - etS ^ 2) * ES ^ 2 - 2 * DS * ES / zS) :
    (wS / etS + etS * ES) ^ 2 - ((wS - DS + ES) ^ 2 - 2 * DS * (1 / zS - 1) * ES) = (wS / etS) ^ 2 - (DS - wS) ^ 2 - CS := by
  subst eCS
  field_simp
  ring

/-- For ħω = Z + δ, with Larmor energy Z = ηΔ/(1+η) and δ > 0, the expression (ħω/η)² − (Δ − ħω)² equals (1/η² − 1)δ² + 2Δδ/η. -/
theorem mode_expression_quadratic_in_larmor_offset (DS etS dS : ℝ) (hDS : 0 < DS) (hetS : 0 < etS) (hdS : 0 < dS) :
    ((etS * DS / (1 + etS) + dS) / etS) ^ 2 - (DS - (etS * DS / (1 + etS) + dS)) ^ 2 = (1 / etS ^ 2 - 1) * dS ^ 2 + 2 * DS * dS / etS := by
  field_simp
  ring

end SpinWaveDispersionOfATwo
